import Mathlib

/-!
# Smearing of a trimethylaluminium front in a hydrogen line

A step in the concentration of dilute trimethylaluminium is carried by hydrogen through a straight circular tube. The flow is steady, laminar and fully developed, pressure and temperature are uniform along the tube, and entrance disturbances have decayed. Trimethylaluminium neither reacts in the gas nor sticks to the wall. At distance r from the axis, the mean arrival time of the front differs from its cross-sectional average by a²/(24D)·(6r²/a² − 3r⁴/a⁴ − 2).

Here a is the inner radius of the tube, D the diffusion coefficient of trimethylaluminium in hydrogen, U the mean gas speed and Qv the volume flow, πa²U. The variance of arrival time added per unit length of tube is slope = 2D/U³·(1 + a²U²/(48D²)). The factor q multiplies the pressure at fixed temperature and molar flow, so that D and U are each divided by q.
-/

open Real

namespace SmearingOfATrimethylaluminiumFrontIn

/-- At a given position along the tube, the mean arrival time given by the radial profile is later at the wall than on the axis by a²/(8D). -/
theorem arrival_delay_between_axis_and_wall (a D : ℝ) (ha : 0 < a) (hD : 0 < D) :
    a ^ 2 / (24 * D) * (6 * a ^ 2 / a ^ 2 - 3 * a ^ 4 / a ^ 4 - 2) - a ^ 2 / (24 * D) * (6 * 0 ^ 2 / a ^ 2 - 3 * 0 ^ 4 / a ^ 4 - 2) = a ^ 2 / (8 * D) := by
  field_simp
  ring

/-- When the diffusion coefficient and the mean gas speed are both divided by the pressure factor q, the variance of arrival time added per unit length is multiplied by q². -/
theorem variance_per_length_scales_with_pressure_squared (a D U q slope : ℝ) (ha : 0 < a) (hD : 0 < D) (hU : 0 < U) (hq : 0 < q)
    (eslope : slope = 2 * D / U ^ 3 * (1 + a ^ 2 * U ^ 2 / (48 * D ^ 2))) :
    2 * (D / q) / (U / q) ^ 3 * (1 + a ^ 2 * (U / q) ^ 2 / (48 * (D / q) ^ 2)) = q ^ 2 * slope := by
  subst eslope
  field_simp

/-- With the mean gas speed written as Qv/(πa²), the variance of arrival time added per unit length is 2(π³a⁶D/Qv³ + πa⁴/(48DQv)). -/
theorem variance_per_length_in_terms_of_volume_flow (a D Qv : ℝ) (ha : 0 < a) (hD : 0 < D) (hQv : 0 < Qv) :
    2 * D / (Qv / (π * a ^ 2)) ^ 3 * (1 + a ^ 2 * (Qv / (π * a ^ 2)) ^ 2 / (48 * D ^ 2)) = 2 * (π ^ 3 * a ^ 6 * D / Qv ^ 3 + π * a ^ 4 / (48 * D * Qv)) := by
  field_simp

end SmearingOfATrimethylaluminiumFrontIn
